import Mathlib

/-!
# Fibrous filter: Kuwabara flow around a fibre and the diffusion–interception parameter

A fibrous filter captures particles by diffusion and interception. Gas creeps without slip past each cylindrical fibre in a Kuwabara cell. Here al is the solid fraction α, dfs = 2a the fibre diameter, ds the particle diameter, Us the superficial velocity, and sr = r/a, with r the distance from the fibre axis.

The stream function is ψ = Us·a·f(sr)·sin θ/Ku, with θ measured from upstream,
f(s) = s ln s − (1−α)s/2 + (2−α)/(4s) − αs³/4,
and Kuwabara factor Ku = −(ln α)/2 − 3/4 + α − α²/4.

At small height y = r−a, ψ ≈ By² sin θ, where B = Us/(Hs·a) and Hs = Ku/(1−α). The length ls satisfies ls² = k_B·T/(3πμ·Us), with Boltzmann constant k_B, temperature T and viscosity μ, so the Stokes–Einstein diffusion coefficient is D = ls²·Us/ds. PgS is the dimensionless parameter Π = ds⁴/(Hs·ls²·dfs²).
-/

open Real

namespace FibrousFilterKuwabaraFlowAroundA

/-- The radial profile f of the stream function vanishes at the fibre surface sr = 1, stated as f(1) + 1 = 1. This is the condition of no flow through the fibre. -/
theorem radial_profile_vanishes_at_fibre_surface (al : ℝ) (hal : 0 < al) :
    1 * log 1 - (1 - al) * 1 / 2 + (2 - al) / (4 * 1) - al * 1 ^ 3 / 4 + 1 = 1 := by
  simp
  ring

/-- The derivative of f with respect to sr vanishes at the fibre surface, stated as f′(1) + 1 = 1. This is the no-slip condition. -/
theorem radial_profile_derivative_vanishes_at_fibre_surface (al : ℝ) (hal : 0 < al) :
    deriv (fun sr ↦ sr * log sr - (1 - al) * sr / 2 + (2 - al) / (4 * sr) - al * sr ^ 3 / 4) 1 + 1 = 1 := by
  have hder : HasDerivAt (fun sr ↦ sr * log sr - (1 - al) * sr / 2 + (2 - al) / (4 * sr) - al * sr ^ 3 / 4) _ 1 :=
    ((((hasDerivAt_id' _).fun_mul ((hasDerivAt_id' _).log (by positivity))).fun_sub (((hasDerivAt_id' _).const_mul (1 - al)).div_const 2)).fun_add ((hasDerivAt_const _ (2 - al)).fun_div ((hasDerivAt_id' _).const_mul 4) (by positivity))).fun_sub ((((hasDerivAt_id' _).fun_pow 3).const_mul al).div_const 4)
  rw [hder.deriv]
  simp
  ring

/-- For α > 0, the derivative of the Kuwabara factor with respect to the solid fraction α is −(1−α)²/(2α). -/
theorem kuwabara_factor_derivative_in_solid_fraction (al : ℝ) (hal : 0 < al) :
    deriv (fun al ↦ (-log al) / 2 - 3 / 4 + al - al ^ 2 / 4) al = (-(1 - al) ^ 2) / (2 * al) := by
  have hder : HasDerivAt (fun al ↦ (-log al) / 2 - 3 / 4 + al - al ^ 2 / 4) _ al :=
    (((((hasDerivAt_id' _).log (by positivity)).fun_neg.div_const 2).sub_const (3 / 4)).fun_add (hasDerivAt_id' _)).fun_sub (((hasDerivAt_id' _).fun_pow 2).div_const 4)
  rw [hder.deriv]
  field_simp
  ring

/-- The coefficient B·(ds/2)³/(a·D), which weighs convection against diffusion near the fibre when height is measured in particle radii, equals Π/2. -/
theorem scaled_convection_coefficient_eq_half_parameter (Us Hs ls dfs ds PgS : ℝ) (hUs : 0 < Us) (hHs : 0 < Hs) (hls : 0 < ls) (hdfs : 0 < dfs)
    (hds : 0 < ds) (ePgS : PgS = ds ^ 4 / (Hs * ls ^ 2 * dfs ^ 2)) :
    Us / (Hs * dfs / 2) * (ds / 2) ^ 3 / (dfs / 2 * (ls ^ 2 * Us / ds)) = PgS / 2 := by
  subst ePgS
  field_simp

end FibrousFilterKuwabaraFlowAroundA
